import Mathlib

/-!
# Bimolecular recombination and open-circuit voltage of a donor:acceptor blend

In a uniform, illuminated donor:acceptor blend, electrons and holes meet by diffusion and Coulomb drift and form bound pairs, which decay or dissociate. The pair density is steady, carriers follow Boltzmann statistics, and each contact passes one carrier type.

r is the electron–hole separation, s the separation at capture, b the Coulomb radius (where the attraction energy has magnitude kT), D the sum of both diffusion coefficients, rho the electron density around a hole and n0 its value far away. kd and kf are the rate constants of pair dissociation and decay, Pd is the dissociation probability. Per volume, g is the rate of pair generation by light, c0 that by thermal excitation, Rnp the capture rate and Req its value in dark equilibrium. fn and fp are the electron and hole quasi-Fermi levels, el and eh the electron and hole energy levels, all divided by kT.
-/

open Real

namespace BimolecularRecombinationAndOpenCircuitVoltage

/-- The derivative of exp(−b/r)/b with respect to the separation r is exp(−b/r)/r². -/
theorem deriv_coulomb_exponential_over_radius (r b : ℝ) (hr : 0 < r) (hb : 0 < b) :
    deriv (fun r ↦ exp ((-b) / r) / b) r = exp ((-b) / r) / r ^ 2 := by
  have hder : HasDerivAt (fun r ↦ exp ((-b) / r) / b) _ r :=
    ((hasDerivAt_const _ (-b)).fun_div (hasDerivAt_id' _) (by positivity)).exp.div_const b
  rw [hder.deriv]
  field_simp
  ring

/-- For the given density profile around a hole, the total inward electron flow by diffusion and drift through the sphere of radius r is 4πDb·n0/(1 − exp(−b/s)). -/
theorem inward_flow_of_capture_profile (r s b D n0 rho : ℝ) (hr : 0 < r) (hs : 0 < s) (hb : 0 < b) (hD : 0 < D) (hn0 : 0 < n0)
    (hne : 1 - exp ((-b) / s) ≠ 0)
    (erho : rho = n0 * (1 - exp (b / r - b / s)) / (1 - exp ((-b) / s))) :
    4 * π * r ^ 2 * D * (deriv (fun r ↦ n0 * (1 - exp (b / r - b / s)) / (1 - exp ((-b) / s))) r + b * rho / r ^ 2) = 4 * π * D * b * n0 / (1 - exp ((-b) / s)) := by
  subst erho
  have hder : HasDerivAt (fun r ↦ n0 * (1 - exp (b / r - b / s)) / (1 - exp ((-b) / s))) _ r :=
    (((((hasDerivAt_const _ b).fun_div (hasDerivAt_id' _) (by positivity)).sub_const (b / s)).exp.const_sub 1).const_mul n0).div_const (1 - exp ((-b) / s))
  rw [hder.deriv]
  field_simp
  ring

/-- With the steady-state pair density inserted and thermal pair generation equal to kf·Req/kd, the dissociation rate minus the capture rate equals Pd·g − (1 − Pd)(Rnp − Req). -/
theorem net_generation_with_redissociation (kd kf g Rnp Req Pd : ℝ) (hkd : 0 < kd) (hkf : 0 < kf) (hg : 0 < g) (hRnp : 0 < Rnp)
    (hReq : 0 < Req) (ePd : Pd = kd / (kd + kf)) :
    kd * (g + kf * Req / kd + Rnp) / (kd + kf) - Rnp = Pd * g - (1 - Pd) * (Rnp - Req) := by
  subst ePd
  field_simp
  ring

/-- The product of the electron and hole Boltzmann factors depends only on the energy gap minus the quasi-Fermi level splitting, both in units of kT. -/
theorem boltzmann_product_eq_exp_gap_minus_splitting (fn fp el eh : ℝ) :
    exp (fn - el) * exp (eh - fp) = exp (-(el - eh - (fn - fp))) := by
  simp only [Real.exp_add, Real.exp_sub, Real.exp_neg]
  field_simp

/-- For an open-circuit voltage of ln(1 + g/c0) in units of kT/q, the slope against the logarithm of g is 1/(1 + c0/g) in the same units. -/
theorem open_circuit_voltage_slope_vs_log_generation (g c0 : ℝ) (hg : 0 < g) (hc0 : 0 < c0) :
    g * deriv (fun g ↦ log (1 + g / c0)) g = 1 / (1 + c0 / g) := by
  have hder : HasDerivAt (fun g ↦ log (1 + g / c0)) _ g :=
    (((hasDerivAt_id' _).div_const c0).const_add 1).log (by positivity)
  rw [hder.deriv]
  field_simp
  ring

end BimolecularRecombinationAndOpenCircuitVoltage
